import Mathlib

/-!
# Two algebraic steps toward the high-frequency tail of the electron-gas kernel

In the uniform electron gas at zero temperature (atomic units, long-wavelength limit), the imaginary part of the exchange-correlation kernel f(ω) arises, to lowest order in the interaction, from excitations of two electrons. Their momenta change from Q/2 + p and Q/2 − p to Q/2 + k and Q/2 − k. Here Qx, Qz are the x and z components of the conserved total momentum Q; px, pz are those of the initial relative momentum p; and kx, kz are those of the final relative momentum k. The xz kinetic stress is the sum over electrons of the product of their x and z momentum components.

At high frequency, Im f falls as ω^(−3/2). Inserting this power law into the Kramers-Kronig integral for Re f(ω), with integration frequency ω′ = ωu², gives an integrand proportional to 2/(u⁴ − 1), where u = √(ω′/ω).
-/

open Real

namespace TwoAlgebraicStepsTowardTheHigh

/-- When two electrons go from momenta Q/2 ± p to Q/2 ± k, their xz kinetic stress changes by 2(kx·kz − px·pz), independently of the total momentum Q. -/
theorem kinetic_stress_change_independent_of_total_momentum (kx kz px pz Qx Qz : ℝ) :
    (Qx / 2 + kx) * (Qz / 2 + kz) + (Qx / 2 - kx) * (Qz / 2 - kz) - (Qx / 2 + px) * (Qz / 2 + pz) - (Qx / 2 - px) * (Qz / 2 - pz) = 2 * (kx * kz - px * pz) := by
  ring

/-- For positive u away from the pole at u = 1, the Kramers-Kronig integrand 2/(u⁴ − 1) equals 1/(u² − 1) − 1/(u² + 1). -/
theorem kramers_kronig_integrand_partial_fractions (u : ℝ) (hu : 0 < u) (hne : u ^ 4 - 1 ≠ 0) (hne1 : u ^ 2 - 1 ≠ 0) :
    2 / (u ^ 4 - 1) = 1 / (u ^ 2 - 1) - 1 / (u ^ 2 + 1) := by
  field_simp
  ring

end TwoAlgebraicStepsTowardTheHigh
